import Mathlib

/-!
# Voltage and current in a semiconductor layer under a metal contact

A steady current flows along a p⁺ Ge layer and passes into a NiGe contact on top of it. The layer under the contact is treated as a one-dimensional transmission line with uniform sheet resistance s and uniform contact resistivity. The metal is an equipotential, and the voltage across the interface is the contact resistivity times the current density.

The contact has length l along the current and width w. The position x is measured from the front edge, where the current q enters the layer under the contact; no layer current crosses the far edge x = l. The transfer length t is the square root of contact resistivity over s, so s·t² is the contact resistivity. Ix is the current in the layer at x, positive towards larger x, and Vx is the potential of the layer at x minus that of the metal.
-/

open Real

namespace VoltageAndCurrentInASemiconductor

/-- The derivative of the cosh-shaped voltage profile with respect to position equals minus the sheet resistance under the contact times the layer current, divided by the contact width. The layer current here is the sinh-shaped profile. -/
theorem voltage_profile_satisfies_ohm_law (x l t w s q Ix : ℝ) (hx : 0 < x) (hl : 0 < l) (ht : 0 < t) (hw : 0 < w) (hs : 0 < s)
    (hq : 0 < q) (eIx : Ix = q * sinh ((l - x) / t) / sinh (l / t)) :
    deriv (fun x ↦ q * s * t * cosh ((l - x) / t) / (w * sinh (l / t))) x = (-s) * Ix / w := by
  subst eIx
  have hder : HasDerivAt (fun x ↦ q * s * t * cosh ((l - x) / t) / (w * sinh (l / t))) _ x :=
    ((((hasDerivAt_id' _).const_sub l).div_const t).cosh.const_mul (q * s * t)).div_const (w * sinh (l / t))
  rw [hder.deriv]
  field_simp

/-- The derivative of the sinh-shaped layer current with respect to position equals minus the contact width times the voltage between layer and metal, divided by the contact resistivity s·t². The voltage here is the cosh-shaped profile. -/
theorem current_profile_satisfies_charge_conservation (x l t w s q Vx : ℝ) (hx : 0 < x) (hl : 0 < l) (ht : 0 < t) (hw : 0 < w) (hs : 0 < s)
    (hq : 0 < q) (eVx : Vx = q * s * t * cosh ((l - x) / t) / (w * sinh (l / t))) :
    deriv (fun x ↦ q * sinh ((l - x) / t) / sinh (l / t)) x = (-w) * Vx / (s * t ^ 2) := by
  subst eVx
  have hder : HasDerivAt (fun x ↦ q * sinh ((l - x) / t) / sinh (l / t)) _ x :=
    ((((hasDerivAt_id' _).const_sub l).div_const t).sinh.const_mul q).div_const (sinh (l / t))
  rw [hder.deriv]
  field_simp

end VoltageAndCurrentInASemiconductor
